import Mathlib

/-!
# Phonon coupling and polaron energy of a single mode

An electron in a cubic polar crystal couples to longitudinal optical phonons of a single frequency. The phonons account for the difference between the high-frequency dielectric constant x1 and the static one x2. The elementary charge is ee, the vacuum permittivity e0, the magnitude of the phonon wavevector q, and the energy of one phonon w (ħω, not the frequency). The crystal volume is set to 1. The squared coupling to a mode is then ee²·w·(1/x1 − 1/x2)/(2·e0·q²).

For the polaron energy, g is the coupling to one mode, taken real and positive, and D is the phonon energy plus the recoil energy of an electron that starts at rest and emits this phonon. The trial state is a product of coherent states, with amplitude −g/D in the mode.
-/

open Real

namespace PhononCouplingAndPolaronEnergyOf

/-- With the squared coupling ee²·w·(1/x1 − 1/x2)/(2·e0·q²), adding the phonon-mediated interaction of two static electrons to the Coulomb repulsion screened by x1 gives the repulsion screened by x2, for a Fourier component of wavevector magnitude q. -/
theorem phonon_attraction_turns_high_frequency_into_static_screening (ee e0 q w x1 x2 : ℝ) (hee : 0 < ee) (he0 : 0 < e0) (hq : 0 < q) (hw : 0 < w)
    (hx1 : 0 < x1) (hx2 : 0 < x2) :
    ee ^ 2 / (e0 * x1 * q ^ 2) - 2 * (ee ^ 2 * w * (1 / x1 - 1 / x2) / (2 * e0 * q ^ 2)) / w = ee ^ 2 / (e0 * x2 * q ^ 2) := by
  field_simp
  ring

/-- For a mode with coherent amplitude f = −g/D, the energy D·f² + 2·g·f equals −g²/D. -/
theorem coherent_state_mode_energy_at_chosen_amplitude (g D : ℝ) (hg : 0 < g) (hD : 0 < D) :
    D * ((-g) / D) ^ 2 + 2 * g * ((-g) / D) = (-g ^ 2) / D := by
  field_simp
  ring

end PhononCouplingAndPolaronEnergyOf
